import Mathlib

/-!
# Elastic energy of coherent α and β layers in palladium hydride

A palladium crystal takes up hydrogen while flat layers of a dilute α phase and a rich β phase coexist coherently. The crystal is free of external load and does not bend, and all layers share one in-plane size. The stress-free linear strain is η times the filled fraction of hydrogen sites, and both phases have the same isotropic elastic moduli.

z is the fraction of β, p and q are the filled site fractions in α and β, and m is their mean over the crystal. The elastic energy per site is ΩYη² times the mean of the squared deviations from m, weighted by the phase fractions. Here Ω is the volume per site and Y the biaxial modulus, Young's modulus over one minus Poisson's ratio. Ks is the bulk modulus and Gs the shear modulus.
-/

open Real

namespace ElasticEnergyOfCoherentAndLayers

/-- The mean squared deviation of the layer compositions from m, weighted by the phase fractions, equals z(1 − z) times the squared composition difference between β and α. -/
theorem mean_square_composition_deviation_eq_phase_difference (z p q m : ℝ) (hz : 0 < z) (hp : 0 < p) (hq : 0 < q) (em : m = z * q + (1 - z) * p) :
    z * (q - m) ^ 2 + (1 - z) * (p - m) ^ 2 = z * (1 - z) * (q - p) ^ 2 := by
  subst em
  ring

/-- The term z(1 − z)(q − p)² equals the phase-weighted mean of the squared compositions minus the square of the mean composition. -/
theorem phase_difference_term_eq_mean_square_sub_square_mean (z p q m : ℝ) (hz : 0 < z) (hp : 0 < p) (hq : 0 < q) (em : m = z * q + (1 - z) * p) :
    z * (1 - z) * (q - p) ^ 2 = z * q ^ 2 + (1 - z) * p ^ 2 - m ^ 2 := by
  subst em
  ring

/-- With the isotropic stiffnesses C11 = Ks + 4Gs/3 and C12 = Ks − 2Gs/3, the biaxial modulus C11 + C12 − 2C12²/C11 equals 18KsGs/(3Ks + 4Gs). -/
theorem biaxial_modulus_from_bulk_and_shear_moduli (Ks Gs : ℝ) (hKs : 0 < Ks) (hGs : 0 < Gs) :
    Ks + 4 * Gs / 3 + (Ks - 2 * Gs / 3) - 2 * (Ks - 2 * Gs / 3) ^ 2 / (Ks + 4 * Gs / 3) = 18 * Ks * Gs / (3 * Ks + 4 * Gs) := by
  field_simp
  ring

end ElasticEnergyOfCoherentAndLayers
